import Mathlib

/-!
# Magnetovolume coupling and zero-field energy of an itinerant magnet

An isotropic itinerant magnet with magnetisation M can change its volume freely at zero applied pressure. Per unit undeformed volume, the volume-dependent part of its free energy is kk·w²/2 − gg·w·M², where w is the relative volume change, kk the bulk modulus and gg the magnetovolume coupling coefficient.

With the volume eliminated, the free energy at zero field is a·M²/2 + b·M⁴/4 + c·M⁶/6, where a, c > 0 and b < 0. In the last theorem, u = M²·c/|b| is the square of the reduced magnetisation, and energies are in units of |b|³/c² · 1/|b|⁰ = |b|³/c². With r = a·c/b², the reduced energy is r·u/2 − u²/4 + u³/6, and its stationary points with nonzero magnetisation obey r = u − u².
-/

open Real

namespace MagnetovolumeCouplingAndZeroFieldEnergy

/-- At fixed magnetisation M, the derivative of the volume-dependent energy with respect to the relative volume change w vanishes at w = gg·M²/kk. -/
theorem volume_energy_stationary_at_zero_pressure (M kk gg : ℝ) (hM : 0 < M) (hkk : 0 < kk) (hgg : 0 < gg) :
    deriv (fun w ↦ kk * w ^ 2 / 2 - gg * w * M ^ 2) (gg * M ^ 2 / kk) = 0 := by
  have hder : HasDerivAt (fun w ↦ kk * w ^ 2 / 2 - gg * w * M ^ 2) _ (gg * M ^ 2 / kk) :=
    ((((hasDerivAt_id' _).fun_pow 2).const_mul kk).div_const 2).fun_sub (((hasDerivAt_id' _).const_mul gg).mul_const (M ^ 2))
  rw [hder.deriv]
  grind

/-- At the relative volume change gg·M²/kk, the elastic and coupling energies add up to −gg²·M⁴/(2·kk), a negative term quartic in the magnetisation. -/
theorem volume_energy_at_stationary_volume_change (M kk gg : ℝ) (hM : 0 < M) (hkk : 0 < kk) (hgg : 0 < gg) :
    kk * (gg * M ^ 2 / kk) ^ 2 / 2 - gg * (gg * M ^ 2 / kk) * M ^ 2 = (-gg ^ 2) * M ^ 4 / (2 * kk) := by
  field_simp
  ring

/-- With r = u − u², the reduced zero-field energy equals u²·(1/4 − u/3). -/
theorem reduced_zero_field_energy_at_stationary_point (u : ℝ) (hu : 0 < u) :
    (u - u ^ 2) * u / 2 - u ^ 2 / 4 + u ^ 3 / 6 = u ^ 2 * (1 / 4 - u / 3) := by
  ring

end MagnetovolumeCouplingAndZeroFieldEnergy
